import Mathlib

/-!
# Conductivity of pure water containing a very weak acid

Otherwise pure water holds one monoprotic acid HA with dissociation constant Ka and total concentration C. The solution is ideal and at equilibrium, and the ions carry current independently. Kw is the ion product of water, and w = √Kw. The symbol et is the pure number η = Ka·C/Kw; lamh, lamo and lama are the constant molar conductivities of H⁺, OH⁻ and A⁻.

The acid is taken to be so weak (Ka ≪ w) that Ka is neglected beside [H⁺] in [A⁻] = Ka·C/(Ka + [H⁺]). Mass action and charge balance then give [H⁺] = w·√(1 + et), [OH⁻] = w/√(1 + et) and [A⁻] = w·et/√(1 + et). The theorems start from the resulting conductivity κ divided by w:

κ/w = lamh·√(1 + et) + (lamo + lama·et)/√(1 + et).

For pure water, κ/w = lamh + lamo.
-/

open Real

namespace ConductivityOfPureWaterContainingA

/-- For positive et, the rise of κ/w above its pure-water value equals Λ·et/√(1 + et) + Σ·[(1 + et/2)/√(1 + et) − 1], where Λ = lama + (lamh − lamo)/2 and Σ = lamh + lamo. -/
theorem conductivity_rise_closed_form (et lamh lamo lama : ℝ) (het : 0 < et) (hlamh : 0 < lamh) (hlamo : 0 < lamo)
    (hlama : 0 < lama) :
    lamh * √(1 + et) + (lamo + lama * et) / √(1 + et) - lamh - lamo = (lama + (lamh - lamo) / 2) * et / √(1 + et) + (lamh + lamo) * ((1 + et / 2) / √(1 + et) - 1) := by
  field_simp
  rw [Real.sq_sqrt (by positivity)]
  ring

/-- The derivative of κ/w with respect to et, taken at et = 0 (pure water), is lama + (lamh − lamo)/2. -/
theorem conductivity_initial_slope (lamh lamo lama : ℝ) (hlamh : 0 < lamh) (hlamo : 0 < lamo) (hlama : 0 < lama)
    (hne : √(1 + 0) ≠ 0) :
    deriv (fun et ↦ lamh * √(1 + et) + (lamo + lama * et) / √(1 + et)) 0 = lama + (lamh - lamo) / 2 := by
  have hder : HasDerivAt (fun et ↦ lamh * √(1 + et) + (lamo + lama * et) / √(1 + et)) _ 0 :=
    ((((hasDerivAt_id' _).const_add 1).sqrt (by positivity)).const_mul lamh).fun_add ((((hasDerivAt_id' _).const_mul lama).const_add lamo).fun_div (((hasDerivAt_id' _).const_add 1).sqrt (by positivity)) (by positivity))
  rw [hder.deriv]
  ring

end ConductivityOfPureWaterContainingA
